import Mathlib

/-!
# Self-cooling of an evaporating precursor source

A liquid at uniform absolute temperature yy (x in the Clausius–Clapeyron exponent), with constant heat capacity cap, receives heat only from a heater at temperature tt through a constant conductance gg. Each mole evaporated removes the constant heat ll; make-up liquid enters at yy. The vapour is saturated and its outflow is proportional to its pressure; nn is the molar outflow with the liquid at tt, and rr is the gas constant. The logarithm of the vapour pressure is taken as linear in temperature, with the Clausius–Clapeyron slope at tt.

With the dimensionless cooling z = ll·(tt − yy)/(rr·tt²), the outflow is nn·exp(−z), and the energy balance reads d(yy)/dt = (gg·(tt − yy) − ll·nn·exp(−z))/cap, t being time. Equivalently, dz/dt = (gg/cap)·(b·exp(−z) − z), where b = nn·ll²/(gg·rr·tt²). The steady value of z is s, so b = s·exp(s).
-/

open Real

namespace SelfCoolingOfAnEvaporatingPrecursor

/-- The Clausius–Clapeyron exponent −(ll/rr)·(1/x − 1/tt) has derivative ll/(rr·tt²) with respect to the liquid temperature x at the heater temperature x = tt. -/
theorem clausius_clapeyron_exponent_slope_at_heater_temperature (ll rr tt : ℝ) (hll : 0 < ll) (hrr : 0 < rr) (htt : 0 < tt) :
    deriv (fun x ↦ (-ll) / rr * (1 / x - 1 / tt)) tt = ll / (rr * tt ^ 2) := by
  have hder : HasDerivAt (fun x ↦ (-ll) / rr * (1 / x - 1 / tt)) _ tt :=
    (((hasDerivAt_const _ 1).fun_div (hasDerivAt_id' _) (by positivity)).sub_const (1 / tt)).const_mul ((-ll) / rr)
  rw [hder.deriv]
  ring

/-- The liquid's rate of temperature change given by the energy balance has derivative −(gg/cap)·(1 + b·exp(−z)) with respect to the liquid temperature yy, where b = nn·ll²/(gg·rr·tt²) and z = ll·(tt − yy)/(rr·tt²). -/
theorem warming_rate_derivative_in_liquid_temperature (gg ll rr tt cap nn yy : ℝ) (hgg : 0 < gg) (hll : 0 < ll) (hrr : 0 < rr) (htt : 0 < tt)
    (hcap : 0 < cap) (hnn : 0 < nn) (hyy : 0 < yy) :
    deriv (fun yy ↦ (gg * (tt - yy) - ll * nn * exp ((-ll) * (tt - yy) / (rr * tt ^ 2))) / cap) yy = (-(gg / cap)) * (1 + nn * ll ^ 2 / (gg * rr * tt ^ 2) * exp ((-ll) * (tt - yy) / (rr * tt ^ 2))) := by
  have hder : HasDerivAt (fun yy ↦ (gg * (tt - yy) - ll * nn * exp ((-ll) * (tt - yy) / (rr * tt ^ 2))) / cap) _ yy :=
    ((((hasDerivAt_id' _).const_sub tt).const_mul gg).fun_sub (((((hasDerivAt_id' _).const_sub tt).const_mul (-ll)).div_const (rr * tt ^ 2)).exp.const_mul (ll * nn))).div_const cap
  rw [hder.deriv]
  field_simp
  ring

/-- For b = s·exp(s) with s > 0, the dimensionless cooling rate b·exp(−z) − z has derivative −(1 + s) with respect to z at the steady state z = s. -/
theorem dimensionless_cooling_rate_slope_at_steady_state (s : ℝ) (hs : 0 < s) :
    deriv (fun z ↦ s * exp s * exp (-z) - z) s = -(1 + s) := by
  have hder : HasDerivAt (fun z ↦ s * exp s * exp (-z) - z) _ s :=
    ((hasDerivAt_id' _).fun_neg.exp.const_mul (s * exp s)).fun_sub (hasDerivAt_id' _)
  rw [hder.deriv]
  simp only [Real.exp_add, Real.exp_sub, Real.exp_neg]
  field_simp
  ring

end SelfCoolingOfAnEvaporatingPrecursor
